import Mathlib

/-!
# Levelling two unequal bonds: change in the squared and cubed deviations

In the bond valence model, an ion whose bonds have unequal lengths is compared with one whose bonds all have the same mean length m. The first set of bonds is turned into the second by levelling two bonds at a time. One bond has length m + p and another has length m − q, where p > 0 is the amount by which the first exceeds the mean and q > 0 is the amount by which the second falls short of it. A levelling step replaces them by bonds of lengths m and m + p − q and leaves the others alone, so the mean is unchanged. The deviations of the two bonds from the mean thus change from p and −q to 0 and p − q. The theorems are the algebraic identities for how this step changes the sums of squared and cubed deviations.
-/

open Real

namespace LevellingTwoUnequalBondsChangeIn

/-- Replacing the bond length deviations p and −q by 0 and p − q lowers the sum of squared deviations by 2pq. -/
theorem levelling_step_decrease_in_squared_deviations (p q : ℝ) (hp : 0 < p) (hq : 0 < q) :
    p ^ 2 + q ^ 2 - (p - q) ^ 2 = 2 * p * q := by
  ring

/-- When the bond length deviations p and −q are replaced by 0 and p − q, the sum of cubed deviations before the step minus the sum after it equals 3pq(p − q). -/
theorem levelling_step_change_in_cubed_deviations (p q : ℝ) (hp : 0 < p) (hq : 0 < q) :
    p ^ 3 - q ^ 3 - (p - q) ^ 3 = 3 * p * q * (p - q) := by
  ring

end LevellingTwoUnequalBondsChangeIn
